import Mathlib

/-!
# Chemical transport of a solid: driving force and rate law at a face

A solid A is carried along a sealed tube, from source to sink, by the reversible reaction A(s) + B(g) ⇌ C(g). The gas is an ideal mixture of B and C, and A has unit activity, so an equilibrium constant K gives the equilibrium mole fraction K/(1 + K) of C. Ka and Kb are the equilibrium constants at the source and sink temperatures.

At a solid face, the forward reaction is first order in B, with rate coefficient kp, and the reverse reaction is first order in C, with rate coefficient kr. The equilibrium constant there is kp/kr. The mole fraction of C next to the face is y, and that of B is 1 − y. Thus kp(1 − y) − kr·y is the net amount of C formed per unit area and time, divided by the total molar gas concentration.
-/

open Real

namespace ChemicalTransportOfASolidDriving

/-- For positive equilibrium constants, the equilibrium mole fraction of C at the source minus that at the sink equals (Ka − Kb)/((1 + Ka)(1 + Kb)). -/
theorem equilibrium_mole_fraction_difference (Ka Kb : ℝ) (hKa : 0 < Ka) (hKb : 0 < Kb) :
    Ka / (1 + Ka) - Kb / (1 + Kb) = (Ka - Kb) / ((1 + Ka) * (1 + Kb)) := by
  field_simp
  ring

/-- For positive kp, kr and y, the net rate at a face, divided by the total gas concentration, equals kp + kr times the difference between the equilibrium mole fraction (kp/kr)/(1 + kp/kr) of C and its actual mole fraction y. -/
theorem net_surface_rate_proportional_to_deviation_from_equilibrium (kp kr y : ℝ) (hkp : 0 < kp) (hkr : 0 < kr) (hy : 0 < y) :
    kp * (1 - y) - kr * y = (kp + kr) * (kp / kr / (1 + kp / kr) - y) := by
  field_simp
  ring

end ChemicalTransportOfASolidDriving
